import Mathlib

/-!
# Split-shell trial function for H⁻ and two-electron ions: algebra of the energy and the binding condition

Two nonrelativistic electrons surround a fixed nucleus of charge Z (atomic units). The trial singlet is proportional to φa(1)φb(2) + φb(1)φa(2), with normalised 1s orbitals of exponents a, b and overlap Sv. A1, A2 are the values of φa, and B1, B2 those of φb, at electrons 1, 2. Jab is the Coulomb repulsion between the densities φa² and φb². With k = (a+b)/2 and u = 4ab/(a+b)², 0 < u ≤ 1, the energy is k²·tau − 2Zk + k·w: kinetic energy, nuclear attraction, electron repulsion. The bare product φa(1)φb(2) has the coefficients tau0 and w0 instead. For 2Z > w, the energy at fixed u has its minimum Eu at k = kopt. An energy below −Z²/2 proves binding; for the bare product this requires Z > Z₀ = (4+u)(2+√(4−2u))/16. The values of the integrals are taken as given.
-/

open Real

namespace SplitShellTrialFunctionForH

/-- The three terms b − b³/(a+b)² − ab³/(a+b)³, which come from averaging the potential of φa² over the density φb², add up to Jab = ab(a² + 3ab + b²)/(a+b)³. -/
theorem coulomb_integral_closed_form (a b Jab : ℝ) (ha : 0 < a) (hb : 0 < b)
    (eJab : Jab = a * b * (a ^ 2 + 3 * a * b + b ^ 2) / (a + b) ^ 3) :
    b - b ^ 3 / (a + b) ^ 2 - a * b ^ 3 / (a + b) ^ 3 = Jab := by
  subst eJab
  field_simp
  ring

/-- With both exponents equal to k, the closed form of the Coulomb integral equals 5k/8. -/
theorem coulomb_integral_equal_exponents (k : ℝ) (hk : 0 < k) :
    k * k * (k ^ 2 + 3 * k * k + k ^ 2) / (k + k) ^ 3 = 5 * k / 8 := by
  field_simp
  ring

/-- With the natural orbitals χ± = (φa ± φb)/√(2(1 ± Sv)), the combination (1 + Sv)χ₊(1)χ₊(2) − (1 − Sv)χ₋(1)χ₋(2), written out in orbital values, equals the symmetrised product A1·B2 + B1·A2. -/
theorem singlet_diagonal_in_natural_orbitals (Sv A1 A2 B1 B2 : ℝ) (hSv : 0 < Sv) (hne : 2 * (1 - Sv) ≠ 0) :
    (1 + Sv) * (A1 + B1) * (A2 + B2) / (2 * (1 + Sv)) - (1 - Sv) * (A1 - B1) * (A2 - B2) / (2 * (1 - Sv)) = A1 * B2 + B1 * A2 := by
  grind

/-- At kopt = (2Z − w)/(2·tau), the split-shell energy k²·tau − 2Zk + k·w takes the value Eu = −(2Z − w)²/(4·tau). -/
theorem energy_at_optimal_scale (Z u tau w Eu kopt : ℝ) (hZ : 0 < Z) (hu : 0 < u) (hne : 4 * tau ≠ 0)
    (hne1 : 2 * tau ≠ 0) (etau : tau = (2 - u + u ^ 4) / (1 + u ^ 3))
    (ew : w = u * (4 + u + 5 * u ^ 2) / (8 * (1 + u ^ 3)))
    (eEu : Eu = (-(2 * Z - w) ^ 2) / (4 * tau)) (ekopt : kopt = (2 * Z - w) / (2 * tau)) :
    kopt ^ 2 * ((2 - u + u ^ 4) / (1 + u ^ 3)) - 2 * Z * kopt + kopt * (u * (4 + u + 5 * u ^ 2) / (8 * (1 + u ^ 3))) = Eu := by
  subst ekopt eEu ew etau
  field_simp
  ring

/-- The kinetic coefficient tau = (2 − u + u⁴)/(1 + u³) satisfies 2 − tau = u(1 + 2u² − u³)/(1 + u³). -/
theorem two_minus_kinetic_coefficient (u tau : ℝ) (hu : 0 < u) (etau : tau = (2 - u + u ^ 4) / (1 + u ^ 3)) :
    2 - tau = u * (1 + 2 * u ^ 2 - u ^ 3) / (1 + u ^ 3) := by
  subst etau
  field_simp
  ring

/-- For the unsplit shell, u = 1, the energy expression −(2Z − w)²/(4·tau) equals −(Z − 5/16)². -/
theorem unsplit_shell_energy (Z : ℝ) (hZ : 0 < Z) (hne : 4 * ((2 - 1 + 1 ^ 4) / (1 + 1 ^ 3)) ≠ 0) :
    (-(2 * Z - 1 * (4 + 1 + 5 * 1 ^ 2) / (8 * (1 + 1 ^ 3))) ^ 2) / (4 * ((2 - 1 + 1 ^ 4) / (1 + 1 ^ 3))) = -(Z - 5 / 16) ^ 2 := by
  ring

/-- The bare product's threshold charge Z₀, with √(4 − 2u) replaced by 2 − 2u/3, becomes (4 + u)(4 − 2u/3)/16. This expression equals 1 + u(2 − u)/24. -/
theorem bare_product_threshold_estimate_eq (u : ℝ) (hu : 0 < u) :
    (4 + u) * (4 - 2 * u / 3) / 16 = 1 + u * (2 - u) / 24 := by
  ring

/-- The radicand 4 − 2u in the threshold charge Z₀, minus the square of 2 − 2u/3, equals 2u(3 − 2u)/9. -/
theorem bare_product_radicand_minus_square (u : ℝ) (hu : 0 < u) :
    4 - 2 * u - (2 - 2 * u / 3) ^ 2 = 2 * u * (3 - 2 * u) / 9 := by
  ring

/-- Going from the bare product to the symmetrised function at fixed exponents changes the kinetic coefficient by tau − tau0 = −2u³(1 − u)/(1 + u³). -/
theorem cross_term_change_in_kinetic_coefficient (u tau tau0 : ℝ) (hu : 0 < u) (etau : tau = (2 - u + u ^ 4) / (1 + u ^ 3))
    (etau0 : tau0 = 2 - u) :
    tau - tau0 = (-2) * u ^ 3 * (1 - u) / (1 + u ^ 3) := by
  subst etau0 etau
  field_simp
  ring

/-- Going from the bare product to the symmetrised function at fixed exponents changes the electron repulsion coefficient by w − w0 = u³(1 − u)(5 + u)/(8(1 + u³)). -/
theorem cross_term_change_in_repulsion_coefficient (u w w0 : ℝ) (hu : 0 < u) (ew : w = u * (4 + u + 5 * u ^ 2) / (8 * (1 + u ^ 3)))
    (ew0 : w0 = u * (4 + u) / 8) :
    w - w0 = u ^ 3 * (1 - u) * (5 + u) / (8 * (1 + u ^ 3)) := by
  subst ew0 ew
  field_simp
  ring

end SplitShellTrialFunctionForH
